import Mathlib

/-!
# Steady growth of a dendrite tip into an undercooled melt

A solid needle grows along z at steady speed V into an undercooled melt with heat diffusivity Ds and no flow. Its front is an isothermal paraboloid of tip radius b. Coordinates x, y, z and distance r are measured from its focus; w (also wp) is (r + z)/b. The Péclet number is p = V·b/(2·Ds). With u the temperature excess over the distant melt, in units of latent heat over heat capacity, g is du/dw. The capillary length is ds, and the selection parameter is ss = 2·Ds·ds/(b²·V).

For a flat front with a ripple of amplitude ep, lengths are in units of 2·Ds/V and z is measured from the unperturbed front. Above a crest, the melt field is u = exp(−2z) + ep·am·exp(−kk·z), where am is the temperature ripple's amplitude divided by ep, and kk is its decay rate along z.
-/

open Real

namespace SteadyGrowthOfADendriteTip

/-- At points with positive x, y and z, the derivative of the paraboloidal coordinate wp = (r + z)/b along the growth direction z equals wp/r. -/
theorem paraboloidal_coordinate_axial_derivative (x y z b r wp : ℝ) (hx : 0 < x) (hy : 0 < y) (hz : 0 < z) (hb : 0 < b)
    (er : r = √(x ^ 2 + y ^ 2 + z ^ 2)) (ewp : wp = (r + z) / b) :
    deriv (fun z ↦ (√(x ^ 2 + y ^ 2 + z ^ 2) + z) / b) z = wp / r := by
  subst ewp er
  have hder : HasDerivAt (fun z ↦ (√(x ^ 2 + y ^ 2 + z ^ 2) + z) / b) _ z :=
    (((((hasDerivAt_id' _).fun_pow 2).const_add (x ^ 2 + y ^ 2)).sqrt (by positivity)).fun_add (hasDerivAt_id' _)).div_const b
  rw [hder.deriv]
  field_simp
  ring

/-- For positive w and p, the temperature derivative g = −p·exp(p)·exp(−p·w)/w satisfies the steady heat equation in the paraboloidal coordinate, w·dg/dw + (1 + p·w)·g = 0. -/
theorem ivantsov_gradient_solves_reduced_heat_equation (w p g : ℝ) (hw : 0 < w) (hp : 0 < p) (eg : g = (-p) * exp p * exp ((-p) * w) / w) :
    w * deriv (fun w ↦ (-p) * exp p * exp ((-p) * w) / w) w + (1 + p * w) * g = 0 := by
  subst eg
  have hder : HasDerivAt (fun w ↦ (-p) * exp p * exp ((-p) * w) / w) _ w :=
    (((hasDerivAt_id' _).const_mul (-p)).exp.const_mul ((-p) * exp p)).fun_div (hasDerivAt_id' _) (by positivity)
  rw [hder.deriv]
  field_simp
  ring

/-- The tip speed 2·Ds·ss·p²/ds times the tip radius ds/(ss·p) equals 2·Ds·p, independent of the selection parameter and the capillary length. -/
theorem tip_speed_times_radius (p Ds ds ss : ℝ) (hp : 0 < p) (hDs : 0 < Ds) (hds : 0 < ds) (hss : 0 < ss) :
    2 * Ds * ss * p ^ 2 / ds * (ds / (ss * p)) = 2 * Ds * p := by
  field_simp

/-- The tip speed 2·Ds·ss·p²/ds times the square of the tip radius ds/(ss·p) equals 2·Ds·ds/ss, independent of the Péclet number. -/
theorem tip_speed_times_radius_squared (p Ds ds ss : ℝ) (hp : 0 < p) (hDs : 0 < Ds) (hds : 0 < ds) (hss : 0 < ss) :
    2 * Ds * ss * p ^ 2 / ds * (ds / (ss * p)) ^ 2 = 2 * Ds * ds / ss := by
  field_simp

/-- For positive am and kk, the melt field evaluated at the ripple's crest, z = ep, has derivative am − 2 with respect to the ripple amplitude ep at ep = 0. -/
theorem melt_temperature_at_ripple_crest_first_order (am kk : ℝ) (ham : 0 < am) (hkk : 0 < kk) :
    deriv (fun ep ↦ exp ((-2) * ep) + ep * am * exp ((-kk) * ep)) 0 = am - 2 := by
  have hder : HasDerivAt (fun ep ↦ exp ((-2) * ep) + ep * am * exp ((-kk) * ep)) _ 0 :=
    ((hasDerivAt_id' _).const_mul (-2)).exp.fun_add (((hasDerivAt_id' _).mul_const am).fun_mul ((hasDerivAt_id' _).const_mul (-kk)).exp)
  rw [hder.deriv]
  simp
  ring

end SteadyGrowthOfADendriteTip
